import Mathlib

/-!
# Reflectance, transmittance and absorption of an incoherent thick slab

Light falls at normal incidence on a homogeneous, nonmagnetic slab with plane parallel faces and vacuum on both sides. The complex refractive index of the slab is n + i·kk, where n is the real part and kk the extinction coefficient. The transmitted and reflected intensities are averaged over the phase of a round trip in the slab.

R0 = ((n − 1)/(n + 1))² is the reflectance of one face when kk is neglected, and rho is the reflectance of one face in the slab formulas. The factor x is the fraction of the intensity that remains after a single crossing of the slab. Tf is the averaged transmittance of the slab in the weak-absorption form (kk ≪ n), and rho·(1 + Tf·x) is the corresponding total reflectance.
-/

open Real

namespace ReflectanceTransmittanceAndAbsorptionOfAn

/-- The reflectance of one face with extinction coefficient kk exceeds the value R0, which neglects kk, by 4n·kk² / ((n + 1)²((n + 1)² + kk²)). -/
theorem face_reflectance_sub_reflectance_without_extinction (n kk R0 : ℝ) (hn : 0 < n) (hkk : 0 < kk) (eR0 : R0 = ((n - 1) / (n + 1)) ^ 2) :
    ((n - 1) ^ 2 + kk ^ 2) / ((n + 1) ^ 2 + kk ^ 2) - R0 = 4 * n * kk ^ 2 / ((n + 1) ^ 2 * ((n + 1) ^ 2 + kk ^ 2)) := by
  subst eR0
  field_simp
  ring

/-- The fraction of the incident power that is neither transmitted nor reflected by the slab equals (1 − rho)(1 − x)/(1 − rho·x), given the weak-absorption formulas for the transmittance and the total reflectance. -/
theorem absorbed_fraction_of_weakly_absorbing_slab (rho x Tf : ℝ) (hrho : 0 < rho) (hx : 0 < x) (hne : 1 - rho ^ 2 * x ^ 2 ≠ 0)
    (hne1 : 1 - rho * x ≠ 0) (eTf : Tf = (1 - rho) ^ 2 * x / (1 - rho ^ 2 * x ^ 2)) :
    1 - Tf - rho * (1 + Tf * x) = (1 - rho) * (1 - x) / (1 - rho * x) := by
  subst eTf
  field_simp
  ring

/-- The averaged transmittance of a slab without absorption, (1 − R0)/(1 + R0), equals 2n/(n² + 1) in terms of the refractive index. -/
theorem lossless_slab_transmittance_from_index (n R0 : ℝ) (hn : 0 < n) (hne : 1 + R0 ≠ 0) (eR0 : R0 = ((n - 1) / (n + 1)) ^ 2) :
    (1 - R0) / (1 + R0) = 2 * n / (n ^ 2 + 1) := by
  subst eR0
  field_simp
  ring

end ReflectanceTransmittanceAndAbsorptionOfAn
